import Mathlib

/-!
# Logarithmic oxidation and the average removal rate in a digital etch of InP

Each cycle of a digital etch oxidises InP in hydrogen peroxide for a time x, then dissolves the oxide in acid. Everything except oxidation takes a fixed overhead time z. Every cycle starts from a flat, oxide-free surface, and only oxidation consumes InP. The consumed thickness s is assumed to grow at the rate (w/y)·exp(−s/w), where w is a characteristic length and y is the time at which this rate has halved. Thus one cycle removes s = w·ln(1 + x/y), and the average removal rate is R = s/(x + z). The function F = (x + y)·ln(1 + x/y) − x − z vanishes at the oxidation time that maximises R. The function g = ln(1 + x/y) is the depth per cycle in units of w. All of x, y, z, w are positive, and log denotes the natural logarithm.
-/

open Real

namespace LogarithmicOxidationAndTheAverageRemoval

/-- The derivative of the consumed thickness w·ln(1 + x/y) with respect to the oxidation time x is w/(x + y). -/
theorem instantaneous_oxidation_rate (x y w : ℝ) (hx : 0 < x) (hy : 0 < y) (hw : 0 < w) :
    deriv (fun x ↦ w * log (1 + x / y)) x = w / (x + y) := by
  have hder : HasDerivAt (fun x ↦ w * log (1 + x / y)) _ x :=
    ((((hasDerivAt_id' _).div_const y).const_add 1).log (by positivity)).const_mul w
  rw [hder.deriv]
  field_simp
  ring

/-- The derivative of the average removal rate R with respect to the oxidation time x is −w·F/((x + y)(x + z)²), where F = (x + y)·ln(1 + x/y) − x − z. -/
theorem average_removal_rate_deriv_oxidation_time (x y z w : ℝ) (hx : 0 < x) (hy : 0 < y) (hz : 0 < z) (hw : 0 < w) :
    deriv (fun x ↦ w * log (1 + x / y) / (x + z)) x = (-w) * ((x + y) * log (1 + x / y) - x - z) / ((x + y) * (x + z) ^ 2) := by
  have hder : HasDerivAt (fun x ↦ w * log (1 + x / y) / (x + z)) _ x :=
    (((((hasDerivAt_id' _).div_const y).const_add 1).log (by positivity)).const_mul w).fun_div ((hasDerivAt_id' _).add_const z) (by positivity)
  rw [hder.deriv]
  field_simp
  ring

/-- The derivative of F with respect to the oxidation time x, at fixed y and z, is ln(1 + x/y). -/
theorem optimality_function_deriv_oxidation_time (x y z : ℝ) (hx : 0 < x) (hy : 0 < y) (hz : 0 < z) :
    deriv (fun x ↦ (x + y) * log (1 + x / y) - x - z) x = log (1 + x / y) := by
  have hder : HasDerivAt (fun x ↦ (x + y) * log (1 + x / y) - x - z) _ x :=
    ((((hasDerivAt_id' _).add_const y).fun_mul ((((hasDerivAt_id' _).div_const y).const_add 1).log (by positivity))).fun_sub (hasDerivAt_id' _)).sub_const z
  rw [hder.deriv]
  field_simp
  ring

/-- At fixed oxidation time x, the scaled depth per cycle g = ln(1 + x/y) depends on the time constant y according to −y·∂g/∂y = x/(x + y). -/
theorem scaled_depth_sensitivity_to_time_constant (x y : ℝ) (hx : 0 < x) (hy : 0 < y) :
    (-y) * deriv (fun y ↦ log (1 + x / y)) y = x / (x + y) := by
  have hder : HasDerivAt (fun y ↦ log (1 + x / y)) _ y :=
    (((hasDerivAt_const _ x).fun_div (hasDerivAt_id' _) (by positivity)).const_add 1).log (by positivity)
  rw [hder.deriv]
  field_simp
  ring

/-- The derivative of F with respect to the time constant y, at fixed oxidation time x and overhead z, is ln(1 + x/y) − x/y. -/
theorem optimality_function_deriv_time_constant (x y z : ℝ) (hx : 0 < x) (hy : 0 < y) (hz : 0 < z) :
    deriv (fun y ↦ (x + y) * log (1 + x / y) - x - z) y = log (1 + x / y) - x / y := by
  have hder : HasDerivAt (fun y ↦ (x + y) * log (1 + x / y) - x - z) _ y :=
    ((((hasDerivAt_id' _).const_add x).fun_mul ((((hasDerivAt_const _ x).fun_div (hasDerivAt_id' _) (by positivity)).const_add 1).log (by positivity))).sub_const x).sub_const z
  rw [hder.deriv]
  field_simp
  ring

end LogarithmicOxidationAndTheAverageRemoval
